import Mathlib

/-!
# Shot-noise spectrum of a vacuum photodiode: derivatives with respect to x = π f t_r

Electrons leave the cathode of a planar vacuum photodiode as a Poisson process of constant rate and cross to a parallel anode, each inducing the same current pulse of area q. The electrodes are held at fixed potentials, and the fields of the other electrons are neglected. For mean current I, the one-sided noise density S at frequency f is 2qI·|H(f)/q|², where H is the Fourier transform of the pulse.

The variable x is π f t_r, with t_r the transit time. A crossing at constant velocity gives S/(2qI) = (sin x / x)². Uniform acceleration from rest gives S/(2qI) = (sin x / x)² + gx², where gx = (sin x − x cos x)/x² comes from the rise of the current during the flight.
-/

open Real

namespace ShotNoiseSpectrumOfAVacuum

/-- For x > 0, the derivative with respect to x of sin x / x, whose square is the normalized noise spectrum for constant velocity, is −gx. -/
theorem deriv_constant_velocity_amplitude (x gx : ℝ) (hx : 0 < x) (egx : gx = (sin x - x * cos x) / x ^ 2) :
    deriv (fun x ↦ sin x / x) x = -gx := by
  subst egx
  have hder : HasDerivAt (fun x ↦ sin x / x) _ x :=
    (hasDerivAt_id' _).sin.fun_div (hasDerivAt_id' _) (by positivity)
  rw [hder.deriv]
  ring

/-- For x > 0, the function (sin x − x cos x)/x², which comes from the rise of the current during the flight, has the derivative sin x / x − 2 gx / x with respect to x. -/
theorem deriv_current_rise_term (x gx : ℝ) (hx : 0 < x) (egx : gx = (sin x - x * cos x) / x ^ 2) :
    deriv (fun x ↦ (sin x - x * cos x) / x ^ 2) x = sin x / x - 2 * gx / x := by
  subst egx
  have hder : HasDerivAt (fun x ↦ (sin x - x * cos x) / x ^ 2) _ x :=
    ((hasDerivAt_id' _).sin.fun_sub ((hasDerivAt_id' _).fun_mul (hasDerivAt_id' _).cos)).fun_div ((hasDerivAt_id' _).fun_pow 2) (by positivity)
  rw [hder.deriv]
  field_simp
  ring

/-- For x > 0, the derivative with respect to x of the normalized noise spectrum S/(2qI) for electrons uniformly accelerated from rest is −4 gx² / x. -/
theorem deriv_accelerated_noise_spectrum (x gx : ℝ) (hx : 0 < x) (egx : gx = (sin x - x * cos x) / x ^ 2) :
    deriv (fun x ↦ (sin x / x) ^ 2 + ((sin x - x * cos x) / x ^ 2) ^ 2) x = (-4) * gx ^ 2 / x := by
  subst egx
  have hder : HasDerivAt (fun x ↦ (sin x / x) ^ 2 + ((sin x - x * cos x) / x ^ 2) ^ 2) _ x :=
    (((hasDerivAt_id' _).sin.fun_div (hasDerivAt_id' _) (by positivity)).fun_pow 2).fun_add ((((hasDerivAt_id' _).sin.fun_sub ((hasDerivAt_id' _).fun_mul (hasDerivAt_id' _).cos)).fun_div ((hasDerivAt_id' _).fun_pow 2) (by positivity)).fun_pow 2)
  rw [hder.deriv]
  grind

end ShotNoiseSpectrumOfAVacuum
